import Mathlib

/-!
# The Simons hard-core potential and its orbital radii

One non-relativistic electron moves about a fixed spherical ion core of net charge Zq > 0, in Hartree atomic units. For angular momentum l, the model adds B/r² to the Coulomb potential, r being the distance from the centre. The effective angular momentum lq is defined by lq(lq+1) = l(l+1) + 2B, so the radial potential, centrifugal term included, is Vq = lq(lq+1)/(2r²) − Zq/r. For lq > 0 it vanishes at the orbital radius rq = lq(lq+1)/(2Zq), the zero-energy turning point.

The term value Tq > 0 is the binding energy of the lowest valence level of angular momentum l. Both nq and nuT denote its effective quantum number, Zq/√(2Tq). Taking this level to be nodeless gives lq = nq − 1, hence B = (nq(nq−1) − l(l+1))/2 and, for nuT > 1, rq = nuT(nuT−1)/(2Zq).
-/

open Real

namespace TheSimonsHardCorePotentialAnd

/-- The coefficient B = (nq(nq−1) − l(l+1))/2 of the model term, fitted to a nodeless level, factors as (nq − l − 1)(nq + l)/2. -/
theorem model_coefficient_factorization (nq l : ℝ) (hnq : 0 < nq) :
    (nq * (nq - 1) - l * (l + 1)) / 2 = (nq - l - 1) * (nq + l) / 2 := by
  ring

/-- For lq > 0 and r > 0, the radial potential equals Zq(rq − r)/r², where rq stands for the orbital radius lq(lq+1)/(2Zq). -/
theorem radial_potential_in_terms_of_orbital_radius (r Zq lq Vq : ℝ) (hr : 0 < r) (hZq : 0 < Zq) (hlq : 0 < lq)
    (eVq : Vq = lq * (lq + 1) / (2 * r ^ 2) - Zq / r) :
    Vq = Zq * (lq * (lq + 1) / (2 * Zq) - r) / r ^ 2 := by
  subst eVq
  field_simp

/-- At r > 0, the derivative of the radial potential Zq(rq − r)/r² with respect to r is Zq(r − 2rq)/r³. -/
theorem radial_potential_derivative (r Zq rq : ℝ) (hr : 0 < r) (hZq : 0 < Zq) (hrq : 0 < rq) :
    deriv (fun r ↦ Zq * (rq - r) / r ^ 2) r = Zq * (r - 2 * rq) / r ^ 3 := by
  have hder : HasDerivAt (fun r ↦ Zq * (rq - r) / r ^ 2) _ r :=
    (((hasDerivAt_id' _).const_sub rq).const_mul Zq).fun_div ((hasDerivAt_id' _).fun_pow 2) (by positivity)
  rw [hder.deriv]
  field_simp
  ring

/-- At r = 2rq, the radial potential Zq(rq − r)/r² takes the value −Zq/(4rq). -/
theorem radial_potential_at_twice_orbital_radius (Zq rq : ℝ) (hZq : 0 < Zq) (hrq : 0 < rq) :
    Zq * (rq - 2 * rq) / (2 * rq) ^ 2 = (-Zq) / (4 * rq) := by
  field_simp
  ring

/-- With the effective quantum number nuT = Zq/√(2Tq), the expression nuT(nuT−1)/(2Zq) for the orbital radius equals Zq/(4Tq) − 1/(2√(2Tq)). -/
theorem orbital_radius_in_terms_of_term_value (Zq Tq nuT : ℝ) (hZq : 0 < Zq) (hTq : 0 < Tq) (enuT : nuT = Zq / √(2 * Tq)) :
    nuT * (nuT - 1) / (2 * Zq) = Zq / (4 * Tq) - 1 / (2 * √(2 * Tq)) := by
  subst enuT
  grind

end TheSimonsHardCorePotentialAnd
